import Mathlib

/-!
# Sensitivity of the weight stored in a NAND string

In a NAND string, one selected cell stores a weight and lies in series with pass cells. At small bias each cell acts as a resistor with conductance proportional to its overdrive (gate voltage minus threshold). Gs is the selected cell's conductance and Rr the total resistance of the pass cells, so the effective weight, the string's conductance, is Gₑ = Gs/(1 + Gs·Rr). dR is a finite increase of Rr at fixed Gs.

ns is the number of pass cells, treated as a real variable, and t is the selected cell's overdrive divided by the pass cells' reference overdrive. Thus ns·t equals Gs·Rr when all pass cells have the reference overdrive. For independent, identically distributed pass-cell thresholds, the weight's first-order relative scatter is √ns/(1 + ns·t) times a factor independent of ns. All variables are positive, and log is the natural logarithm.
-/

open Real

namespace SensitivityOfTheWeightStoredIn

/-- The logarithmic sensitivity of the effective weight to the selected cell's conductance, ∂ln Gₑ/∂ln Gs, equals 1/(1 + Gs·Rr). -/
theorem weight_log_sensitivity_to_cell_conductance (Gs Rr : ℝ) (hGs : 0 < Gs) (hRr : 0 < Rr) :
    Gs * deriv (fun Gs ↦ log (Gs / (1 + Gs * Rr))) Gs = 1 / (1 + Gs * Rr) := by
  have hder : HasDerivAt (fun Gs ↦ log (Gs / (1 + Gs * Rr))) _ Gs :=
    ((hasDerivAt_id' _).fun_div (((hasDerivAt_id' _).mul_const Rr).const_add 1) (by positivity)).log (by positivity)
  rw [hder.deriv]
  field_simp
  ring

/-- The derivative of ln Gₑ with respect to the pass-cell resistance Rr equals −Gs/(1 + Gs·Rr), which is −Gₑ. -/
theorem log_weight_deriv_series_resistance_eq_neg_weight (Gs Rr : ℝ) (hGs : 0 < Gs) (hRr : 0 < Rr) :
    deriv (fun Rr ↦ log (Gs / (1 + Gs * Rr))) Rr = (-Gs) / (1 + Gs * Rr) := by
  have hder : HasDerivAt (fun Rr ↦ log (Gs / (1 + Gs * Rr))) _ Rr :=
    ((hasDerivAt_const _ Gs).fun_div (((hasDerivAt_id' _).const_mul Gs).const_add 1) (by positivity)).log (by positivity)
  rw [hder.deriv]
  field_simp
  ring

/-- Raising the pass-cell resistance from Rr to Rr + dR changes the effective weight by the relative amount −Gₑ·dR/(1 + Gₑ·dR), where Gₑ is the weight before the change. -/
theorem relative_weight_change_from_added_resistance (Gs Rr dR : ℝ) (hGs : 0 < Gs) (hRr : 0 < Rr) (hdR : 0 < dR) :
    (1 + Gs * Rr) / (1 + Gs * (Rr + dR)) - 1 = (-(Gs / (1 + Gs * Rr))) * dR / (1 + Gs * dR / (1 + Gs * Rr)) := by
  field_simp
  ring

/-- At fixed t, the factor √ns/(1 + ns·t) in the weight's relative scatter has the logarithmic sensitivity (1 − ns·t)/(2(1 + ns·t)) to the number of pass cells ns. -/
theorem scatter_log_sensitivity_to_pass_cell_count (t ns : ℝ) (ht : 0 < t) (hns : 0 < ns) :
    ns * deriv (fun ns ↦ log (√ns / (1 + ns * t))) ns = (1 - ns * t) / (2 * (1 + ns * t)) := by
  have hder : HasDerivAt (fun ns ↦ log (√ns / (1 + ns * t))) _ ns :=
    (((hasDerivAt_id' _).sqrt (by positivity)).fun_div (((hasDerivAt_id' _).mul_const t).const_add 1) (by positivity)).log (by positivity)
  rw [hder.deriv]
  field_simp
  rw [Real.sq_sqrt (by positivity)]
  ring

end SensitivityOfTheWeightStoredIn
